import Mathlib

/-!
# Step response of an emitter-coupled gate

Two identical transistors share a constant tail current, and at time zero their complementary inputs step by the full logic swing. The transfer curve is replaced by a straight chord between the two fully switched states, the diffusion charge follows the collector current without lag, and load resistance times tail current equals the swing.

For the transistor being switched on, v is the internal base voltage above the low input level and w the voltage drop of the collector below the supply, both divided by the swing. The time since the step is t, and rate is the derivative of w with respect to t. The base time constant a is the base resistance times the sum of junction capacitance and diffusion capacitance (transit time × tail current / swing). The collector time constant b is the load resistance times the collector node capacitance.
-/

open Real

namespace StepResponseOfAnEmitterCoupled

/-- The exponential base voltage v = 1 − exp(−t/a) satisfies the base node equation a·dv/dt = 1 − v at every time t > 0. -/
theorem base_voltage_satisfies_base_equation (t a v : ℝ) (ht : 0 < t) (ha : 0 < a) (ev : v = 1 - exp ((-t) / a)) :
    a * deriv (fun t ↦ 1 - exp ((-t) / a)) t = 1 - v := by
  subst ev
  have hder : HasDerivAt (fun t ↦ 1 - exp ((-t) / a)) _ t :=
    ((hasDerivAt_id' _).fun_neg.div_const a).exp.const_sub 1
  rw [hder.deriv]
  field_simp
  ring

/-- For unequal time constants a and b, the two-exponential collector drop w satisfies the collector node equation b·dw/dt + w = v, driven by the exponential base voltage v. -/
theorem collector_drop_satisfies_collector_equation (t a b v w : ℝ) (ht : 0 < t) (ha : 0 < a) (hb : 0 < b) (hne : a - b ≠ 0)
    (ev : v = 1 - exp ((-t) / a))
    (ew : w = 1 - (a * exp ((-t) / a) - b * exp ((-t) / b)) / (a - b)) :
    b * deriv (fun t ↦ 1 - (a * exp ((-t) / a) - b * exp ((-t) / b)) / (a - b)) t + w = v := by
  subst ew ev
  have hder : HasDerivAt (fun t ↦ 1 - (a * exp ((-t) / a) - b * exp ((-t) / b)) / (a - b)) _ t :=
    (((((hasDerivAt_id' _).fun_neg.div_const a).exp.const_mul a).fun_sub (((hasDerivAt_id' _).fun_neg.div_const b).exp.const_mul b)).div_const (a - b)).const_sub 1
  rw [hder.deriv]
  field_simp
  ring

/-- For unequal time constants, the time derivative of the two-exponential collector drop is (exp(−t/a) − exp(−t/b))/(a − b). -/
theorem collector_drop_rate_eq_exponential_difference (t a b rate : ℝ) (ht : 0 < t) (ha : 0 < a) (hb : 0 < b) (hne : a - b ≠ 0)
    (erate : rate = (exp ((-t) / a) - exp ((-t) / b)) / (a - b)) :
    deriv (fun t ↦ 1 - (a * exp ((-t) / a) - b * exp ((-t) / b)) / (a - b)) t = rate := by
  subst erate
  have hder : HasDerivAt (fun t ↦ 1 - (a * exp ((-t) / a) - b * exp ((-t) / b)) / (a - b)) _ t :=
    (((((hasDerivAt_id' _).fun_neg.div_const a).exp.const_mul a).fun_sub (((hasDerivAt_id' _).fun_neg.div_const b).exp.const_mul b)).div_const (a - b)).const_sub 1
  rw [hder.deriv]
  field_simp
  ring

end StepResponseOfAnEmitterCoupled
